import Mathlib

/-!
# Stresses in a misfitting elliptical wire embedded in an elastic host

A long elliptical wire with semi-axes a, b (along x, y), Young's modulus E and isotropic misfit e lies in an infinite host; both are isotropic, linearly elastic and in plane strain. Write al = a/(a+b), be = b/(a+b), mm = al−be. Zm is the conformal image x+iy of t. On the interface, t = exp(iθ), cs = cosθ and isn = i·sinθ; the theorems take t real and positive.

For identical elastic constants, n is Poisson's ratio, lam is Lamé's constant over the shear modulus, k = e(1+n)/(1−n) is the wire's dilatation, and Vout is the host displacement (u_x−i·u_y)/k.

Generally, nw, nh are the wire's and host's Poisson's ratios, and g is the wire-to-host shear modulus ratio. Fa, Fb are the wire's uniform stresses along x, y, divided by E·e. They solve the interface equations (Pp+Hh·b/a)Fa−Qq·Fb = −1 and (Pp+Hh·a/b)Fb−Qq·Fa = −1, with determinant Dd.
-/

open Real

namespace StressesInAMisfittingEllipticalWire

/-- With lam = 2n/(1−2n), the ratio (3·lam+2)/(lam+2), which is the wire's dilatation per unit misfit for identical elastic constants, equals (1+n)/(1−n). -/
theorem lame_ratio_in_terms_of_poisson_ratio (n lam : ℝ) (hn : 0 < n) (hne : 1 - 2 * n ≠ 0) (hne1 : lam + 2 ≠ 0) (hne2 : 1 - n ≠ 0)
    (elam : lam = 2 * n / (1 - 2 * n)) :
    (3 * lam + 2) / (lam + 2) = (1 + n) / (1 - n) := by
  subst elam
  grind

/-- For real t > 0, the map Zm = (a+b)/2·(t + mm/t) equals a·cs + b·isn, where cs = (t+1/t)/2 and isn = (t−1/t)/2. -/
theorem conformal_map_in_ellipse_form (a b t al be mm Zm cs isn : ℝ) (ha : 0 < a) (hb : 0 < b) (ht : 0 < t)
    (eal : al = a / (a + b)) (ebe : be = b / (a + b)) (emm : mm = al - be)
    (eZm : Zm = (a + b) / 2 * (t + mm / t)) (ecs : cs = (t + 1 / t) / 2)
    (eisn : isn = (t - 1 / t) / 2) :
    Zm = a * cs + b * isn := by
  subst eisn ecs eZm emm ebe eal
  field_simp
  ring

/-- For real t > 0, the host's displacement expression ab/((a+b)t) equals the wire's expression be·x − al·iy, with a·cs in place of x and b·isn in place of iy. -/
theorem host_displacement_expression_eq_wire_expression (a b t Vout al be cs isn : ℝ) (ha : 0 < a) (hb : 0 < b) (ht : 0 < t)
    (eVout : Vout = a * b / ((a + b) * t)) (eal : al = a / (a + b)) (ebe : be = b / (a + b))
    (ecs : cs = (t + 1 / t) / 2) (eisn : isn = (t - 1 / t) / 2) :
    Vout = be * a * cs - al * b * isn := by
  subst eisn ecs ebe eal eVout
  field_simp
  ring

/-- At g = 1, the determinant of the interface equations equals 2·Pp·(1−nh)/(al·be), where Pp = 1−nw. -/
theorem determinant_at_equal_shear_moduli (a b nw nh Pp al be : ℝ) (ha : 0 < a) (hb : 0 < b) (hnw : 0 < nw) (hnh : 0 < nh)
    (ePp : Pp = 1 - nw) (eal : al = a / (a + b)) (ebe : be = b / (a + b)) :
    (1 - nw) ^ 2 + (2 * 1 * (1 - nh)) ^ 2 - (nw + 1 * (1 - 2 * nh)) ^ 2 + (1 - nw) * (2 * 1 * (1 - nh)) * (a / b + b / a) = Pp * 2 * (1 - nh) / (al * be) := by
  subst ebe eal ePp
  field_simp
  ring

/-- With Pp = 1−nw, Qq = nw + g(1−2nh) and Hh = 2g(1−nh), the expression (Pp+Hh)² − Qq², which serves as a lower bound for the determinant, factors as (1−2nw+g)(1+g(3−4nh)). -/
theorem determinant_lower_bound_factorizes (g nw nh Hh Pp Qq : ℝ) (hg : 0 < g) (hnw : 0 < nw) (hnh : 0 < nh)
    (eHh : Hh = 2 * g * (1 - nh)) (ePp : Pp = 1 - nw) (eQq : Qq = nw + g * (1 - 2 * nh)) :
    (Pp + Hh) ^ 2 - Qq ^ 2 = (1 - 2 * nw + g) * (1 + g * (3 - 4 * nh)) := by
  subst eQq ePp eHh
  ring

/-- For the scaled stresses Fa = −(Pp+Qq+Hh·a/b)/Dd and Fb = −(Pp+Qq+Hh·b/a)/Dd with Dd ≠ 0, the departure a·Fb − b·Fa from the proportion Fa : Fb = a : b equals (a−b)(g−1)/Dd. -/
theorem departure_of_stresses_from_semi_axis_proportion (a b g nw nh Hh Pp Qq Dd Fa Fb : ℝ) (ha : 0 < a) (hb : 0 < b) (hg : 0 < g) (hnw : 0 < nw)
    (hnh : 0 < nh) (hne : Dd ≠ 0) (eHh : Hh = 2 * g * (1 - nh)) (ePp : Pp = 1 - nw)
    (eQq : Qq = nw + g * (1 - 2 * nh))
    (eDd : Dd = Pp ^ 2 + Hh ^ 2 - Qq ^ 2 + Pp * Hh * (a / b + b / a))
    (eFa : Fa = (-(Pp + Qq + Hh * a / b)) / Dd) (eFb : Fb = (-(Pp + Qq + Hh * b / a)) / Dd) :
    a * Fb - b * Fa = (a - b) * (g - 1) / Dd := by
  subst eFb eFa eDd eQq ePp eHh
  field_simp
  ring

/-- The product al·(1+2·be) equals 1 + be·(al−be). For equal Poisson's ratios, this product is the numerator of the first-order weight of the host's modulus in the stress along the semi-axis b. -/
theorem host_weight_numerator_along_b (a b al be : ℝ) (ha : 0 < a) (hb : 0 < b) (eal : al = a / (a + b))
    (ebe : be = b / (a + b)) :
    al * (1 + 2 * be) = 1 + be * (al - be) := by
  subst ebe eal
  field_simp
  ring

/-- For a circular section, b = a, the expression for the scaled stress Fa reduces to −1/(1−2nw+g), which does not contain the host's Poisson's ratio. Both denominators are assumed nonzero. -/
theorem scaled_stress_in_circular_wire (a g nw nh : ℝ) (ha : 0 < a) (hg : 0 < g) (hnw : 0 < nw) (hnh : 0 < nh)
    (hne : (1 - nw) ^ 2 + (2 * g * (1 - nh)) ^ 2 - (nw + g * (1 - 2 * nh)) ^ 2 + (1 - nw) * (2 * g * (1 - nh)) * (a / a + a / a) ≠ 0)
    (hne1 : 1 - 2 * nw + g ≠ 0) :
    (-(1 - nw + (nw + g * (1 - 2 * nh)) + 2 * g * (1 - nh) * a / a)) / ((1 - nw) ^ 2 + (2 * g * (1 - nh)) ^ 2 - (nw + g * (1 - 2 * nh)) ^ 2 + (1 - nw) * (2 * g * (1 - nh)) * (a / a + a / a)) = (-1) / (1 - 2 * nw + g) := by
  grind

end StressesInAMisfittingEllipticalWire
